import Mathlib

/-!
# Thermal runaway of a channel with activated conduction

A transistor channel at uniform temperature T carries the current I = I_∞(V)·exp(−E_a/(kT)) at voltage V, with activation energy E_a and Boltzmann constant k. All its electrical power becomes heat, which leaves through a constant thermal resistance R to an ambient at temperature T₀.

The scaled temperatures are th = kT/E_a and w = kT₀/E_a, and y = T/T₀. The scaled drive R·k·V·I_∞(V)/E_a that holds the channel steady at th is (th − w)·exp(1/th). The loop gain of a steady state, R·(∂P/∂T) at fixed V with P = V·I, is (E_a/(kT₀))·(y − 1)/y².

In the last theorem an ohmic channel of conductance G is fed from a fixed source voltage V_s through a constant series resistance R_s. There x = G·R_s, and the channel power in units of V_s²/R_s is x/(1 + x)².
-/

open Real

namespace ThermalRunawayOfAChannelWith

/-- The derivative of the scaled steady-state drive (th − w)·exp(1/th) with respect to the scaled temperature th is exp(1/th)·(th² − th + w)/th². -/
theorem deriv_steady_state_drive (th w : ℝ) (hth : 0 < th) (hw : 0 < w) :
    deriv (fun th ↦ (th - w) * exp (1 / th)) th = exp (1 / th) * (th ^ 2 - th + w) / th ^ 2 := by
  have hder : HasDerivAt (fun th ↦ (th - w) * exp (1 / th)) _ th :=
    ((hasDerivAt_id' _).sub_const w).fun_mul ((hasDerivAt_const _ 1).fun_div (hasDerivAt_id' _) (by positivity)).exp
  rw [hder.deriv]
  field_simp
  ring

/-- The loop gain in units of E_a/(kT₀), which is (y − 1)/y², differs from 1/4 by the square term (y − 2)²/(4y²). -/
theorem quarter_sub_scaled_loop_gain (y : ℝ) (hy : 0 < y) :
    1 / 4 - (y - 1) / y ^ 2 = (y - 2) ^ 2 / (4 * y ^ 2) := by
  field_simp
  ring

/-- At fixed source voltage and series resistance, the derivative of the logarithm of the channel power with respect to the logarithm of the channel conductance is (1 − x)/(1 + x). -/
theorem log_log_deriv_channel_power_with_series_resistor (x : ℝ) (hx : 0 < x) :
    x * deriv (fun x ↦ log (x / (1 + x) ^ 2)) x = (1 - x) / (1 + x) := by
  have hder : HasDerivAt (fun x ↦ log (x / (1 + x) ^ 2)) _ x :=
    ((hasDerivAt_id' _).fun_div (((hasDerivAt_id' _).const_add 1).fun_pow 2) (by positivity)).log (by positivity)
  rw [hder.deriv]
  field_simp
  ring

end ThermalRunawayOfAChannelWith
